import Mathlib

/-!
# Heat loss of a flame in a narrow tube

A steady planar flame burns in a round tube of diameter d, whose wall is at the temperature T₀ of the unburnt gas. All heat is released in a thin sheet at x = 0, and the gas properties and the Nusselt number Nu are constant. With θ = (T − T₀)/(T_b − T₀), T_b the adiabatic flame temperature, and ξ = S_L x/α, the heat balance is s θ′ = θ″ − k θ + s δ(ξ).

Here s = S/S_L > 0 is the flame speed divided by its value without wall loss, α is the thermal diffusivity of the unburnt gas, and k = 4 Nu/Pe² > 0 is the wall-loss coefficient, with Pe = S_L d/α. The temperature profile is θ = tf·exp(rp ξ) upstream of the sheet and θ = tf·exp(rm ξ) downstream, so tf is the value of θ at the sheet.
-/

open Real

namespace HeatLossOfAFlameIn

/-- For tf = s/√(s² + 4k), the drop in the slope of θ across the sheet, tf·(rp − rm), equals the reduced flame speed s. -/
theorem slope_drop_across_sheet_eq_flame_speed (s k rm rp tf : ℝ) (hs : 0 < s) (hk : 0 < k) (erm : rm = (s - √(s ^ 2 + 4 * k)) / 2)
    (erp : rp = (s + √(s ^ 2 + 4 * k)) / 2) (etf : tf = s / √(s ^ 2 + 4 * k)) :
    tf * (rp - rm) = s := by
  subst etf erp erm
  field_simp
  ring

/-- The reduced heat loss of the preheat zone to the wall, k·tf/rp, equals the reduced heat conduction from the sheet into the burnt gas, −rm·tf. -/
theorem preheat_wall_loss_eq_conduction_into_burnt_gas (s k rm rp tf : ℝ) (hs : 0 < s) (hk : 0 < k) (erm : rm = (s - √(s ^ 2 + 4 * k)) / 2)
    (erp : rp = (s + √(s ^ 2 + 4 * k)) / 2) (etf : tf = s / √(s ^ 2 + 4 * k)) :
    k * tf / rp = (-rm) * tf := by
  subst etf erp erm
  grind

/-- For tf = s/√(s² + 4k), the inverse square of the reduced sheet temperature exceeds one by 4k/s². -/
theorem inv_sq_sheet_temperature_sub_one_eq_four_loss_over_speed_sq (s k tf : ℝ) (hs : 0 < s) (hk : 0 < k) (etf : tf = s / √(s ^ 2 + 4 * k)) :
    1 / tf ^ 2 - 1 = 4 * k / s ^ 2 := by
  subst etf
  field_simp
  rw [Real.sq_sqrt (by positivity)]
  ring

end HeatLossOfAFlameIn
